import Mathlib

/-!
# Mulliken electronegativity: bond polarity and dependence on s character

A two-electron bond X–Y mixes a covalent structure (energy zero) with ionic structures X⁺Y⁻ (energy D + dl) and X⁻Y⁺ (D − dl); −t is the hopping element, −En the ground-state energy, dl the Mulliken electronegativity difference χ_X − χ_Y.

A halogen s²p⁵ shell with fixed radial orbitals bonds through a hybrid of s character sg. Holes in the closed-shell anion cost ep (p) or ep + gap (s); fa, fb, gs are the Slater–Condon parameters F₀, F₂, G₁; so is the spin–orbit constant. The cation's ground level, taken as the lower J = 2 level, lies 2·ep + fa + lams above the anion; Pps is the cation's promotion energy to its valence state. The hybrid's electronegativity is chis = (I + A)/2 + Pps/2, with ionisation energy I = ep + fa + lams + so/2 and electron affinity A = ep − so/2.
-/

open Real

namespace MullikenElectronegativityBondPolarityAndDependence

/-- For positive t, D, dl, En and nonzero denominators, the weight 2t²/(D − dl + En)² of X⁻Y⁺ minus the weight 2t²/(D + dl + En)² of X⁺Y⁻, both relative to the covalent weight, equals 8t²·dl·(D + En)/[(D + En)² − dl²]². -/
theorem ionic_weight_difference_as_single_fraction (t D dl En : ℝ) (ht : 0 < t) (hD : 0 < D) (hdl : 0 < dl) (hEn : 0 < En)
    (hne : (D - dl + En) ^ 2 ≠ 0) (hne1 : ((D + En) ^ 2 - dl ^ 2) ^ 2 ≠ 0) :
    2 * t ^ 2 / (D - dl + En) ^ 2 - 2 * t ^ 2 / (D + dl + En) ^ 2 = 8 * t ^ 2 * dl * (D + En) / ((D + En) ^ 2 - dl ^ 2) ^ 2 := by
  grind

/-- With the given expressions for lams and the cation's promotion energy Pps, the electronegativity of the halogen hybrid equals ep + fa/2 + 2·fb + (gap + 2·gs − 4·fb)·sg − (2·gs − 2·fb)·sg². This polynomial in the s character does not contain the spin–orbit constant. -/
theorem halogen_hybrid_electronegativity_quadratic_in_s_character (fa fb gs gap ep so sg lams Pps chis : ℝ) (hfa : 0 < fa) (hfb : 0 < fb) (hgs : 0 < gs)
    (hgap : 0 < gap) (hep : 0 < ep) (hso : 0 < so) (hsg : 0 < sg)
    (elams : lams = (-2) * fb - so / 4 - √((3 * fb + so / 4) ^ 2 + so ^ 2 / 2))
    (ePps : Pps = 2 * sg * gap + 4 * fb * (1 - sg) ^ 2 + 4 * gs * sg * (1 - sg) - lams)
    (echis : chis = (ep + fa + lams + so / 2 + (ep - so / 2)) / 2 + Pps / 2) :
    chis = ep + fa / 2 + 2 * fb + (gap + 2 * gs - 4 * fb) * sg - (2 * gs - 2 * fb) * sg ^ 2 := by
  subst echis ePps elams
  ring

end MullikenElectronegativityBondPolarityAndDependence
